import Mathlib

/-!
# Gate lift of an off transistor through the Miller capacitance during a drain voltage ramp

A rising drain voltage drives current through the gate–drain (Miller) capacitance of an off transistor and lifts its gate. Voltages are measured from the source. Constant capacitances cgs and cgd join the gate to source and drain, and a resistance rg joins it to a driver held at a fixed off voltage, at which the gate starts. There is no inductance. The drain voltage rises from 0 with constant slope sl and reaches vv at time vv/sl. All these parameters are positive, and t is the time since the ramp began.

The gate time constant is tauS = rg·(cgs + cgd). During the ramp, the gate's rise above the off voltage is uS = rg·cgd·sl·(1 − exp(−t/tauS)); derivatives are with respect to t. The lift at the end of the ramp is upS = rg·cgd·sl·(1 − exp(−vv/(sl·tauS))), and US = vv·cgd/(cgs + cgd) is the capacitive divider voltage.
-/

open Real

namespace GateLiftOfAnOffTransistor

/-- The gate rise uS satisfies Kirchhoff's current law at the gate: the current cgd·(sl − duS/dt) through the gate–drain capacitance equals the current cgs·duS/dt into the gate–source capacitance plus the current uS/rg through the resistance. -/
theorem ramp_response_satisfies_kirchhoff_current_law (t rg cgs cgd sl tauS uS : ℝ) (ht : 0 < t) (hrg : 0 < rg) (hcgs : 0 < cgs)
    (hcgd : 0 < cgd) (hsl : 0 < sl) (etauS : tauS = rg * (cgs + cgd))
    (euS : uS = rg * cgd * sl * (1 - exp ((-t) / tauS))) :
    cgd * (sl - deriv (fun t ↦ rg * cgd * sl * (1 - exp ((-t) / (rg * (cgs + cgd))))) t) = cgs * deriv (fun t ↦ rg * cgd * sl * (1 - exp ((-t) / (rg * (cgs + cgd))))) t + uS / rg := by
  subst euS etauS
  have hder : HasDerivAt (fun t ↦ rg * cgd * sl * (1 - exp ((-t) / (rg * (cgs + cgd))))) _ t :=
    (((hasDerivAt_id' _).fun_neg.div_const (rg * (cgs + cgd))).exp.const_sub 1).const_mul (rg * cgd * sl)
  rw [hder.deriv]
  field_simp
  ring

/-- The gate rise uS satisfies duS/dt + uS/tauS = cgd·sl/(cgs + cgd), where the time constant tauS contains both capacitances. -/
theorem ramp_response_satisfies_first_order_gate_equation (t rg cgs cgd sl tauS uS : ℝ) (ht : 0 < t) (hrg : 0 < rg) (hcgs : 0 < cgs)
    (hcgd : 0 < cgd) (hsl : 0 < sl) (etauS : tauS = rg * (cgs + cgd))
    (euS : uS = rg * cgd * sl * (1 - exp ((-t) / tauS))) :
    deriv (fun t ↦ rg * cgd * sl * (1 - exp ((-t) / (rg * (cgs + cgd))))) t + uS / tauS = cgd * sl / (cgs + cgd) := by
  subst euS etauS
  have hder : HasDerivAt (fun t ↦ rg * cgd * sl * (1 - exp ((-t) / (rg * (cgs + cgd))))) _ t :=
    (((hasDerivAt_id' _).fun_neg.div_const (rg * (cgs + cgd))).exp.const_sub 1).const_mul (rg * cgd * sl)
  rw [hder.deriv]
  field_simp
  ring

/-- The gate rise is zero at t = 0, so the gate starts at the off voltage. -/
theorem ramp_response_starts_at_zero (rg cgs cgd sl : ℝ) (hrg : 0 < rg) (hcgs : 0 < cgs) (hcgd : 0 < cgd) (hsl : 0 < sl) :
    rg * cgd * sl * (1 - exp ((-0) / (rg * (cgs + cgd)))) = 0 := by
  norm_num

/-- At the end of the ramp, t = vv/sl, the gate rise equals upS = rg·cgd·sl·(1 − exp(−vv/(sl·tauS))). -/
theorem gate_lift_at_end_of_ramp (rg cgs cgd sl vv tauS upS : ℝ) (hrg : 0 < rg) (hcgs : 0 < cgs) (hcgd : 0 < cgd)
    (hsl : 0 < sl) (hvv : 0 < vv) (etauS : tauS = rg * (cgs + cgd))
    (eupS : upS = rg * cgd * sl * (1 - exp ((-vv) / (sl * tauS)))) :
    rg * cgd * sl * (1 - exp ((-(vv / sl)) / (rg * (cgs + cgd)))) = upS := by
  subst eupS etauS
  field_simp

/-- The lift upS equals the capacitive divider voltage US times (1 − exp(−x))/x, where x = vv/(sl·tauS) is the ramp duration divided by the gate time constant. -/
theorem end_of_ramp_lift_eq_divider_voltage_times_ramp_factor (rg cgs cgd sl vv US tauS upS : ℝ) (hrg : 0 < rg) (hcgs : 0 < cgs) (hcgd : 0 < cgd)
    (hsl : 0 < sl) (hvv : 0 < vv) (eUS : US = vv * cgd / (cgs + cgd))
    (etauS : tauS = rg * (cgs + cgd))
    (eupS : upS = rg * cgd * sl * (1 - exp ((-vv) / (sl * tauS)))) :
    US * ((1 - exp (-(vv / (sl * tauS)))) / (vv / (sl * tauS))) = upS := by
  subst eupS etauS eUS
  field_simp

end GateLiftOfAnOffTransistor
